import Mathlib

/-!
# Length differences between nanowires growing in template pores

Two silver wires grow in identical pores under diffusion control, with steady linear concentration profiles and zero ion concentration at the wire tips. Each pore has its own outer diffusion layer, whose resistance equals that of a piece of pore of length q. The pore length plus q is a. The mean length of the two wires is hm, and s is the length of the longer wire minus that of the shorter. Each wire grows at a rate proportional to the reciprocal of its diffusion length, which is a minus the wire length.

For comparison, the pores may instead share an outer layer that keeps all pore mouths at one common concentration. In this comparison, b is the pore length minus the current mean wire length, and g is the increase in mean wire length since the start. The amplification factor is the current length difference divided by the initial one.
-/

open Real

namespace LengthDifferencesBetweenNanowiresGrowingIn

/-- The reciprocal diffusion length of the longer wire minus that of the shorter wire equals their length difference divided by the product of the two diffusion lengths. -/
theorem reciprocal_diffusion_length_difference (a hm s : ℝ) (ha : 0 < a) (hhm : 0 < hm) (hs : 0 < s) (hne : a - hm - s / 2 ≠ 0)
    (hne1 : a - hm + s / 2 ≠ 0) (hne2 : (a - hm - s / 2) * (a - hm + s / 2) ≠ 0) :
    1 / (a - hm - s / 2) - 1 / (a - hm + s / 2) = s / ((a - hm - s / 2) * (a - hm + s / 2)) := by
  grind

/-- The derivative of the product hm · (a − hm) with respect to the mean wire length hm is a − 2 · hm. -/
theorem deriv_mean_length_mul_mean_diffusion_length (a hm : ℝ) (ha : 0 < a) (hhm : 0 < hm) :
    deriv (fun hm ↦ hm * (a - hm)) hm = a - 2 * hm := by
  have hder : HasDerivAt (fun hm ↦ hm * (a - hm)) _ hm :=
    (hasDerivAt_id' _).fun_mul ((hasDerivAt_id' _).const_sub a)
  rw [hder.deriv]
  ring

/-- At equal mean wire length, the amplification factor for a shared outer layer minus that for separate outer layers is q · g / (b · (b + q)). -/
theorem shared_sub_separate_amplification_factor (q b g : ℝ) (hq : 0 < q) (hb : 0 < b) (hg : 0 < g) :
    (b + g) / b - (b + g + q) / (b + q) = q * g / (b * (b + q)) := by
  field_simp
  ring

end LengthDifferencesBetweenNanowiresGrowingIn
